import Mathlib

/-!
# Raman displacement driven by an infrared mode in a perovskite model

In a perovskite model crystal with a static, alternating rotation of its oxygen octahedra, a polar infrared mode couples to the rotation. Coordinates are mass-weighted: p0 is the static rotation amplitude, q its change (the Raman coordinate) and y the infrared coordinate. The coupling energy is bb·(p0 + q)²·y², with coefficient bb.

The sudden drive is treated in a general model with coupling energy −al·q·y², where al is the cubic coupling coefficient. Motion is classical and undamped. From time t = 0 the infrared mode rings as y = A·sin(wI·t), with constant amplitude A, and the Raman coordinate obeys q″ + wR²·q = al·y². Here wI and wR are the angular frequencies of the infrared and Raman modes.
-/

open Real

namespace RamanDisplacementDrivenByAnInfrared

/-- At the static rotation p0, the derivative of the coupling energy with respect to the rotation change q is 2·bb·p0·y². -/
theorem deriv_coupling_energy_at_static_rotation (p0 bb y : ℝ) (hp0 : 0 < p0) (hbb : 0 < bb) (hy : 0 < y) :
    deriv (fun q ↦ bb * (p0 + q) ^ 2 * y ^ 2) 0 = 2 * bb * p0 * y ^ 2 := by
  have hder : HasDerivAt (fun q ↦ bb * (p0 + q) ^ 2 * y ^ 2) _ 0 :=
    ((((hasDerivAt_id' _).const_add p0).fun_pow 2).const_mul bb).mul_const (y ^ 2)
  rw [hder.deriv]
  ring

/-- The expression for the Raman displacement under a sudden drive, including its part at twice the infrared frequency, is zero at t = 0. -/
theorem raman_displacement_zero_at_start (al A wR wI : ℝ) (hal : 0 < al) (hA : 0 < A) (hwR : 0 < wR) (hwI : 0 < wI)
    (hne : 4 * wI ^ 2 - wR ^ 2 ≠ 0) :
    al * A ^ 2 / (2 * wR ^ 2) * (1 - cos (wR * 0) + wR ^ 2 / (4 * wI ^ 2 - wR ^ 2) * (cos (2 * wI * 0) - cos (wR * 0))) = 0 := by
  norm_num

/-- The time derivative of the same Raman displacement is zero at t = 0. -/
theorem raman_velocity_zero_at_start (al A wR wI : ℝ) (hal : 0 < al) (hA : 0 < A) (hwR : 0 < wR) (hwI : 0 < wI)
    (hne : 4 * wI ^ 2 - wR ^ 2 ≠ 0) :
    deriv (fun t ↦ al * A ^ 2 / (2 * wR ^ 2) * (1 - cos (wR * t) + wR ^ 2 / (4 * wI ^ 2 - wR ^ 2) * (cos (2 * wI * t) - cos (wR * t)))) 0 = 0 := by
  have hder : HasDerivAt (fun t ↦ al * A ^ 2 / (2 * wR ^ 2) * (1 - cos (wR * t) + wR ^ 2 / (4 * wI ^ 2 - wR ^ 2) * (cos (2 * wI * t) - cos (wR * t)))) _ 0 :=
    ((((hasDerivAt_id' _).const_mul wR).cos.const_sub 1).fun_add ((((hasDerivAt_id' _).const_mul (2 * wI)).cos.fun_sub ((hasDerivAt_id' _).const_mul wR).cos).const_mul (wR ^ 2 / (4 * wI ^ 2 - wR ^ 2)))).const_mul (al * A ^ 2 / (2 * wR ^ 2))
  rw [hder.deriv]
  norm_num

end RamanDisplacementDrivenByAnInfrared
